import Mathlib

/-!
# Static screening in a one-mode model of a two-dimensional insulating sheet

An insulating sheet holds n electrons per area, bound harmonically with frequency w (Hartree atomic units). It lies between two half-spaces of mean dielectric constant K. At in-plane wave number q, vk = 2π/(Kq) is the interaction before the sheet responds, and Wq the statically screened interaction. A longitudinal mode Q, coupled to an external charge wave of amplitude s, has potential energy w²Q²/2 + vk·(s + √n·q·Q)²/2. Om2 is its squared frequency and Q0 its equilibrium displacement. The expressions for vk, Om2, Q0 and Wq are hypotheses. The comments use the lengths r₀ = 2πn/w² and r* = r₀/K. L is the period of a stack of sheets in vacuum. A dielectric slab of thickness d has in-plane and normal dielectric constants ex and ez, with ε = √(ex·ez) and η = √(ex/ez).
-/

open Real

namespace StaticScreeningInAOneMode

/-- The squared frequency of the longitudinal mode, Om2 = w² + n·q²·vk, equals w²(1 + r*·q). -/
theorem mode_frequency_sq_eq (q w n K vk Om2 : ℝ) (hq : 0 < q) (hw : 0 < w) (hn : 0 < n) (hK : 0 < K)
    (evk : vk = 2 * π / (K * q)) (eOm2 : Om2 = w ^ 2 + n * q ^ 2 * vk) :
    Om2 = w ^ 2 * (1 + 2 * π * n * q / (w ^ 2 * K)) := by
  subst eOm2 evk
  field_simp

/-- The interaction vk multiplied by the ratio of squared frequencies w²/Om2 equals the screened interaction Wq = 2π/(q(K + r₀q)). -/
theorem screened_interaction_closed_form (q w n K vk Om2 Wq : ℝ) (hq : 0 < q) (hw : 0 < w) (hn : 0 < n) (hK : 0 < K)
    (evk : vk = 2 * π / (K * q)) (eOm2 : Om2 = w ^ 2 + n * q ^ 2 * vk)
    (eWq : Wq = 2 * π / (q * (K + 2 * π * n * q / w ^ 2))) :
    vk * w ^ 2 / Om2 = Wq := by
  subst eWq eOm2 evk
  field_simp

/-- At the displacement Q0 = −√n·q·vk·s/Om2, the external charge s and the induced charge √n·q·Q0 add up to s/(1 + r*·q). -/
theorem total_charge_at_equilibrium (q w n s K vk Om2 Q0 : ℝ) (hq : 0 < q) (hw : 0 < w) (hn : 0 < n) (hs : 0 < s)
    (hK : 0 < K) (evk : vk = 2 * π / (K * q)) (eOm2 : Om2 = w ^ 2 + n * q ^ 2 * vk)
    (eQ0 : Q0 = (-√n) * q * vk * s / Om2) :
    s + √n * q * Q0 = s / (1 + 2 * π * n * q / (w ^ 2 * K)) := by
  subst eQ0 eOm2 evk
  field_simp
  rw [Real.sq_sqrt (by positivity)]
  ring

/-- With the interaction (2π/q)·coth(qL/2) of a periodic stack in place of vk, the squared mode frequency equals w²(1 + r₀q·coth(qL/2)). -/
theorem supercell_mode_frequency_sq_eq (q w n L : ℝ) (hq : 0 < q) (hw : 0 < w) (hn : 0 < n) (hL : 0 < L) :
    w ^ 2 + n * q ^ 2 * (2 * π / q) / tanh (q * L / 2) = w ^ 2 * (1 + 2 * π * n / w ^ 2 * q / tanh (q * L / 2)) := by
  field_simp

/-- The interaction Wq = 2π/(q(K + r₀q)) satisfies the screening equation Wq = vk + vk·Π·Wq, where Π = −nq²/w² is the static density response of the one-mode model. -/
theorem screened_interaction_solves_screening_equation (q w n K Wq vk : ℝ) (hq : 0 < q) (hw : 0 < w) (hn : 0 < n) (hK : 0 < K)
    (eWq : Wq = 2 * π / (q * (K + 2 * π * n * q / w ^ 2))) (evk : vk = 2 * π / (K * q)) :
    vk + vk * ((-n) * q ^ 2 / w ^ 2) * Wq = Wq := by
  subst evk eWq
  field_simp
  ring

/-- The expression ε(1 + ε·tanh(ηqd))/(ε + tanh(ηqd)) for the effective dielectric constant of a slab with vacuum beyond it equals 1 at q = 0. -/
theorem slab_dielectric_constant_eq_one_at_zero_wave_number (ex ez d : ℝ) (hex : 0 < ex) (hez : 0 < ez) (hd : 0 < d)
    (hne : √(ex * ez) + tanh (√(ex / ez) * 0 * d) ≠ 0) :
    √(ex * ez) * (1 + √(ex * ez) * tanh (√(ex / ez) * 0 * d)) / (√(ex * ez) + tanh (√(ex / ez) * 0 * d)) = 1 := by
  simp only [Real.sinh_eq, Real.cosh_eq, Real.tanh_eq_sinh_div_cosh]
  field_simp
  ring

end StaticScreeningInAOneMode
